import Mathlib

/-!
# Supply noise at a package resonance: step response and switched orbit

A power supply feeds a load through a resonance modelled as a resistance R, an inductance L and a capacitance C in parallel, with underdamped ringing. The load current stays within a fixed range. In the switched orbit it jumps to the upper end of the range when the drop of the load voltage below the source voltage becomes positive, and to the lower end when it becomes negative.

t is the time since the latest current step, al = 1/(2RC) the decay rate of the ringing amplitude, and wd = √(1/(LC) − al²) the angular frequency of the ringing. r = exp(−π·al/wd) is the factor by which the ringing amplitude shrinks in half a ringing period. In the theorem on the orbit, currents are measured from the middle of the range, in units of half its width.
-/

open Real

namespace SupplyNoiseAtAPackageResonance

/-- The time derivative of the voltage-drop response to a unit step of load current, exp(−al·t)·sin(wd·t)/(C·wd), is the impedance impulse response exp(−al·t)·(cos(wd·t) − (al/wd)·sin(wd·t))/C. -/
theorem deriv_step_response_eq_impulse_response (t al wd C : ℝ) (ht : 0 < t) (hal : 0 < al) (hwd : 0 < wd) (hC : 0 < C) :
    deriv (fun t ↦ exp ((-al) * t) * sin (wd * t) / (C * wd)) t = exp ((-al) * t) * (cos (wd * t) - al / wd * sin (wd * t)) / C := by
  have hder : HasDerivAt (fun t ↦ exp ((-al) * t) * sin (wd * t) / (C * wd)) _ t :=
    (((hasDerivAt_id' _).const_mul (-al)).exp.fun_mul ((hasDerivAt_id' _).const_mul wd).sin).div_const (C * wd)
  rw [hder.deriv]
  field_simp
  ring

/-- Between switchings, let the inductor current minus the load current, divided by its initial magnitude, be −exp(−al·t)·(cos(wd·t) + (al/wd)·sin(wd·t)). Its time derivative is the damped sine ((al² + wd²)/wd)·exp(−al·t)·sin(wd·t). -/
theorem deriv_inductor_current_deviation (t al wd : ℝ) (ht : 0 < t) (hal : 0 < al) (hwd : 0 < wd) :
    deriv (fun t ↦ (-exp ((-al) * t)) * (cos (wd * t) + al / wd * sin (wd * t))) t = (al ^ 2 + wd ^ 2) / wd * exp ((-al) * t) * sin (wd * t) := by
  have hder : HasDerivAt (fun t ↦ (-exp ((-al) * t)) * (cos (wd * t) + al / wd * sin (wd * t))) _ t :=
    ((hasDerivAt_id' _).const_mul (-al)).exp.fun_neg.fun_mul (((hasDerivAt_id' _).const_mul wd).cos.fun_add (((hasDerivAt_id' _).const_mul wd).sin.const_mul (al / wd)))
  rw [hder.deriv]
  field_simp
  ring

/-- If the inductor current starts the half-cycle with the load at the upper end of its range at −J, where J = (1 + r)/(1 − r), then its value at the end, 1 + (J + 1)·r, equals +J. -/
theorem half_cycle_reverses_inductor_current (r : ℝ) (hr : 0 < r) (hne : 1 - r ≠ 0) :
    1 + ((1 + r) / (1 - r) + 1) * r = (1 + r) / (1 - r) := by
  field_simp
  ring

end SupplyNoiseAtAPackageResonance
